import Mathlib

/-!
# Thermal escape under periodic driving: path action and logarithmic susceptibility

An overdamped coordinate q, such as a Josephson junction's phase, escapes from a well of a potential U under weak white noise and a periodic force. In dimensionless time t, a path's action is the integral of (dq/dt + U′(q) − Fs·cos ph)²/4, where Fs is the drive amplitude and ph = Ωt the drive phase at dimensionless frequency Ω. Here va is the velocity dq/dt and wa the slope U′(q). The optimal undriven escape path obeys dq/dt = U′(q). The logarithmic susceptibility is the decrease of the activation energy per unit Fs, to first order.

For a junction with sinusoidal current–phase relation, cos th is the dc bias current divided by the critical current, and uu is the angular drive frequency divided by the relaxation rate in the well. Its logarithmic susceptibility is taken as given: χ = 2π·sinh(th·uu)/sinh(π·uu).
-/

open Real

namespace ThermalEscapeUnderPeriodicDrivingPath

/-- For positive velocity va and positive potential slope wa, the undriven action density (va + wa)²/4 equals the square (va − wa)²/4 plus the product va·wa. -/
theorem undriven_action_density_eq_square_add_velocity_mul_slope (va wa : ℝ) (hva : 0 < va) (hwa : 0 < wa) :
    (va + wa) ^ 2 / 4 = (va - wa) ^ 2 / 4 + va * wa := by
  ring

/-- Where the potential slope equals the velocity va > 0, as on the optimal undriven path, the derivative of the action density with respect to the drive amplitude Fs at Fs = 0 is −va·cos ph. -/
theorem action_density_deriv_in_drive_amplitude_at_zero (ph va : ℝ) (hva : 0 < va) :
    deriv (fun Fs ↦ (2 * va - Fs * cos ph) ^ 2 / 4) 0 = (-va) * cos ph := by
  have hder : HasDerivAt (fun Fs ↦ (2 * va - Fs * cos ph) ^ 2 / 4) _ 0 :=
    ((((hasDerivAt_id' _).mul_const (cos ph)).const_sub (2 * va)).fun_pow 2).div_const 4
  rw [hder.deriv]
  ring

/-- The path q(t) = 1/√(1 + exp(2t)) satisfies dq/dt = −q + q³, the optimal-path equation dq/dt = U′(q) for U = −q²/2 + q⁴/4. -/
theorem quartic_well_path_solves_optimal_path_equation (t : ℝ) :
    deriv (fun t ↦ 1 / √(1 + exp (2 * t))) t = (-(1 / √(1 + exp (2 * t)))) + 1 / (√(1 + exp (2 * t))) ^ 3 := by
  have hder : HasDerivAt (fun t ↦ 1 / √(1 + exp (2 * t))) _ t :=
    (hasDerivAt_const _ 1).fun_div ((((hasDerivAt_id' _).const_mul 2).exp.const_add 1).sqrt (by positivity)) (by positivity)
  rw [hder.deriv]
  field_simp
  rw [Real.sq_sqrt (by positivity)]
  ring

/-- For positive th and uu, th times the derivative of ln(χ/2π) with respect to th, at fixed uu, equals th·uu/tanh(th·uu). -/
theorem junction_susceptibility_log_deriv_in_bias_angle (th uu : ℝ) (hth : 0 < th) (huu : 0 < uu) :
    th * deriv (fun th ↦ log (sinh (th * uu) / sinh (π * uu))) th = th * uu / tanh (th * uu) := by
  have hder : HasDerivAt (fun th ↦ log (sinh (th * uu) / sinh (π * uu))) _ th :=
    (((hasDerivAt_id' _).mul_const uu).sinh.div_const (sinh (π * uu))).log (by positivity)
  rw [hder.deriv]
  rw [Real.tanh_eq_sinh_div_cosh]
  field_simp

end ThermalEscapeUnderPeriodicDrivingPath
